import Mathlib

/-!
# Infinite barrier model of a surface: derivatives of the density profile and of a bounded exchange enhancement factor

Independent, spin-unpolarised electrons at zero temperature move freely in the half-space x > 0, with orbitals vanishing at the barrier x = 0 (Hartree atomic units). With Fermi wave number k_F and bulk density n_b, their density is n = n_b f(y), where y = 2k_F x and f(y) = 1 − 3(sin y − y cos y)/y³. The symbol fp stands for df/dy.

A generalised gradient approximation multiplies the local exchange energy density by an enhancement factor F(s). The reduced gradient is s = |∇n|/(2(3π²)^(1/3) n^(4/3)), which equals |df/dy|/f^(4/3) on this profile. The bounded form considered is F_b = 1 + κμs²/(κ + μs²), with positive parameters κ and μ. In the second theorem k is κ, m is μ (the coefficient of s² at small s), and w is s.
-/

open Real

namespace InfiniteBarrierModelOfASurface

/-- For y > 0, the density profile f(y) = 1 − 3(sin y − y cos y)/y³ has the derivative df/dy = 3[(3 − y²) sin y − 3y cos y]/y⁴. -/
theorem density_profile_derivative (y fp : ℝ) (hy : 0 < y) (efp : fp = 3 * ((3 - y ^ 2) * sin y - 3 * y * cos y) / y ^ 4) :
    deriv (fun y ↦ 1 - 3 * (sin y - y * cos y) / y ^ 3) y = fp := by
  subst efp
  have hder : HasDerivAt (fun y ↦ 1 - 3 * (sin y - y * cos y) / y ^ 3) _ y :=
    ((((hasDerivAt_id' _).sin.fun_sub ((hasDerivAt_id' _).fun_mul (hasDerivAt_id' _).cos)).const_mul 3).fun_div ((hasDerivAt_id' _).fun_pow 3) (by positivity)).const_sub 1
  rw [hder.deriv]
  field_simp
  ring

/-- For positive κ, μ and s, the derivative of the bounded enhancement factor F_b = 1 + κμs²/(κ + μs²) with respect to μ, at fixed κ and s, is κ²s²/(κ + μs²)². -/
theorem bounded_enhancement_factor_derivative_in_mu (k m w : ℝ) (hk : 0 < k) (hm : 0 < m) (hw : 0 < w) :
    deriv (fun m ↦ 1 + k * m * w ^ 2 / (k + m * w ^ 2)) m = k ^ 2 * w ^ 2 / (k + m * w ^ 2) ^ 2 := by
  have hder : HasDerivAt (fun m ↦ 1 + k * m * w ^ 2 / (k + m * w ^ 2)) _ m :=
    ((((hasDerivAt_id' _).const_mul k).mul_const (w ^ 2)).fun_div (((hasDerivAt_id' _).mul_const (w ^ 2)).const_add k) (by positivity)).const_add 1
  rw [hder.deriv]
  ring

end InfiniteBarrierModelOfASurface
